import Mathlib

/-!
# Radical transport and surface loss in downstream resist stripping

Radicals diffuse through a stagnant gas layer to a flat film and strip it in steady state. They are lost only at the film, with probability g per impact. z is the distance from the film, d (da, db) the layer thickness, D the diffusivity, v the mean radical speed, n0 the radical density at the outer edge. Velocities u toward the film relax in time tau to the Maxwell distribution phi with standard deviation s; f is the radical density per unit u, n the density at the film, b the density's z-derivative. The resistance rtot is d/D plus the surface part 4(1 − g/2)/(g·v); L is D times that part. Per carbon atom removed, m radicals are lost; nC is the film's carbon density; rate, rateE, Ra, Rb are recession speeds. With activation energy E, g becomes gE = gp·exp(−E·w), where w = 1/(k_B·film temperature).
-/

open Real

namespace RadicalTransportAndSurfaceLossIn

/-- For a density that is linear in z, the Maxwell distribution with a drift term proportional to u satisfies the steady kinetic equation with a single relaxation time, at velocities toward the film. -/
theorem drifting_maxwell_distribution_solves_kinetic_equation (u s b n z tau phi f : ℝ) (hu : 0 < u) (hs : 0 < s) (hb : 0 < b) (hn : 0 < n)
    (hz : 0 < z) (htau : 0 < tau)
    (ephi : phi = exp ((-u ^ 2) / (2 * s ^ 2)) / (s * √(2 * π)))
    (ef : f = phi * (n + b * z + tau * u * b)) :
    u * deriv (fun z ↦ exp ((-u ^ 2) / (2 * s ^ 2)) / (s * √(2 * π)) * (n + b * z + tau * u * b)) z = (f - phi * (n + b * z)) / tau := by
  subst ef ephi
  have hder : HasDerivAt (fun z ↦ exp ((-u ^ 2) / (2 * s ^ 2)) / (s * √(2 * π)) * (n + b * z + tau * u * b)) _ z :=
    ((((hasDerivAt_id' _).const_mul b).const_add n).add_const (tau * u * b)).const_mul (exp ((-u ^ 2) / (2 * s ^ 2)) / (s * √(2 * π)))
  rw [hder.deriv]
  field_simp
  ring

/-- For the density profile n0·(z + L)/(d + L), the diffusivity times the density gradient equals the outer radical density divided by the total resistance. -/
theorem fick_flux_of_linear_profile_eq_density_over_total_resistance (z D d g v n0 rtot : ℝ) (hz : 0 < z) (hD : 0 < D) (hd : 0 < d) (hg : 0 < g) (hv : 0 < v)
    (hn0 : 0 < n0) (hne : d + 4 * D * (1 - g / 2) / (g * v) ≠ 0) (hne1 : rtot ≠ 0)
    (ertot : rtot = d / D + 4 * (1 - g / 2) / (g * v)) :
    D * deriv (fun z ↦ n0 * (z + 4 * D * (1 - g / 2) / (g * v)) / (d + 4 * D * (1 - g / 2) / (g * v))) z = n0 / rtot := by
  subst ertot
  have hder : HasDerivAt (fun z ↦ n0 * (z + 4 * D * (1 - g / 2) / (g * v)) / (d + 4 * D * (1 - g / 2) / (g * v))) _ z :=
    (((hasDerivAt_id' _).add_const (4 * D * (1 - g / 2) / (g * v))).const_mul n0).div_const (d + 4 * D * (1 - g / 2) / (g * v))
  rw [hder.deriv]
  field_simp

/-- The negative logarithmic derivative of the recession speed with respect to the logarithm of the layer thickness equals the layer's share of the total resistance. -/
theorem layer_thickness_sensitivity_eq_layer_share_of_resistance (D d g v n0 m nC rtot rate : ℝ) (hD : 0 < D) (hd : 0 < d) (hg : 0 < g) (hv : 0 < v)
    (hn0 : 0 < n0) (hm : 0 < m) (hnC : 0 < nC) (hne : rtot ≠ 0) (hne1 : rate ≠ 0)
    (hne2 : d / D + 4 * (1 - g / 2) / (g * v) ≠ 0)
    (ertot : rtot = d / D + 4 * (1 - g / 2) / (g * v)) (erate : rate = n0 / (m * nC) / rtot) :
    (-d) * deriv (fun d ↦ n0 / (m * nC) / (d / D + 4 * (1 - g / 2) / (g * v))) d / rate = d / D / rtot := by
  subst erate ertot
  have hder : HasDerivAt (fun d ↦ n0 / (m * nC) / (d / D + 4 * (1 - g / 2) / (g * v))) _ d :=
    (hasDerivAt_const _ (n0 / (m * nC))).fun_div (((hasDerivAt_id' _).div_const D).add_const (4 * (1 - g / 2) / (g * v))) hne2
  rw [hder.deriv]
  field_simp
  ring

/-- When the loss probability follows an Arrhenius law in the film temperature and all else is fixed, the apparent activation energy of the recession speed is E times the ratio of 4/(gE·v) to the total resistance. -/
theorem apparent_activation_energy_of_recession_speed (D d v n0 m nC w E gp gE rateE : ℝ) (hD : 0 < D) (hd : 0 < d) (hv : 0 < v) (hn0 : 0 < n0)
    (hm : 0 < m) (hnC : 0 < nC) (hw : 0 < w) (hE : 0 < E) (hgp : 0 < gp)
    (hne : d / D + 4 * (1 - gE / 2) / (gE * v) ≠ 0) (hne1 : rateE ≠ 0)
    (hne2 : d / D + 4 * (1 - gp * exp ((-E) * w) / 2) / (gp * exp ((-E) * w) * v) ≠ 0)
    (egE : gE = gp * exp ((-E) * w))
    (erateE : rateE = n0 / (m * nC) / (d / D + 4 * (1 - gE / 2) / (gE * v))) :
    (-deriv (fun w ↦ n0 / (m * nC) / (d / D + 4 * (1 - gp * exp ((-E) * w) / 2) / (gp * exp ((-E) * w) * v))) w) / rateE = E * (4 / (gE * v) / (d / D + 4 * (1 - gE / 2) / (gE * v))) := by
  subst erateE egE
  have hder : HasDerivAt (fun w ↦ n0 / (m * nC) / (d / D + 4 * (1 - gp * exp ((-E) * w) / 2) / (gp * exp ((-E) * w) * v))) _ w :=
    (hasDerivAt_const _ (n0 / (m * nC))).fun_div ((((((((hasDerivAt_id' _).const_mul (-E)).exp.const_mul gp).div_const 2).const_sub 1).const_mul 4).fun_div ((((hasDerivAt_id' _).const_mul (-E)).exp.const_mul gp).mul_const v) (by positivity)).const_add (d / D)) hne2
  rw [hder.deriv]
  field_simp
  ring

/-- The length L follows from the recession speeds at two layer thicknesses, all else being equal, as (Rb·db − Ra·da)/(Ra − Rb). -/
theorem surface_length_from_two_recession_speeds (D g v n0 m nC da db L Ra Rb : ℝ) (hD : 0 < D) (hg : 0 < g) (hv : 0 < v) (hn0 : 0 < n0)
    (hm : 0 < m) (hnC : 0 < nC) (hda : 0 < da) (hdb : 0 < db)
    (hne : da / D + 4 * (1 - g / 2) / (g * v) ≠ 0)
    (hne1 : db / D + 4 * (1 - g / 2) / (g * v) ≠ 0) (hne2 : Ra - Rb ≠ 0)
    (eL : L = 4 * D * (1 - g / 2) / (g * v))
    (eRa : Ra = n0 / (m * nC) / (da / D + 4 * (1 - g / 2) / (g * v)))
    (eRb : Rb = n0 / (m * nC) / (db / D + 4 * (1 - g / 2) / (g * v))) :
    (Rb * db - Ra * da) / (Ra - Rb) = L := by
  subst eRb eRa eL
  grind

/-- The loss probability per impact is expressed through the length L, the diffusivity and the mean radical speed as 4D/(v·L + 2D). -/
theorem loss_probability_from_surface_length (D g v L : ℝ) (hD : 0 < D) (hg : 0 < g) (hv : 0 < v) (hne : v * L + 2 * D ≠ 0)
    (eL : L = 4 * D * (1 - g / 2) / (g * v)) :
    g = 4 * D / (v * L + 2 * D) := by
  subst eL
  field_simp
  ring

end RadicalTransportAndSurfaceLossIn
